import Mathlib

/-!
# Error propagation in the synergy of an etch cycle

An etch cycle combines a Cl₂ plasma step with an argon-ion step. The loss per cycle is rE for the full cycle, ra for plasma alone and rb for ions alone. The synergy is Ssym = 1 − (ra + rb)/rE, its deficit usym = (ra + rb)/rE. The errors of these rates are da, db, dE, their variances va, vb, vE. Where scale errors appear, va is the reading-error variance shared by all three rates, and et is the standard deviation of each rate's independent fractional scale error. For independent errors, the synergy's first-order variance is taken as the sum of its squared partial derivatives times the rate variances. A calibration error multiplies all heights, hence all rates, by 1 + gam. Three coupons, each processed for nn cycles, share the step-height offset zz. All quantities except Ssym are assumed positive.
-/

open Real

namespace ErrorPropagationInTheSynergyOf

/-- Adding the positive errors da, db, dE to the three rates changes the synergy by exactly (usym·dE − da − db)/(rE + dE). -/
theorem synergy_shift_from_rate_errors (ra rb rE da db dE Ssym usym : ℝ) (hra : 0 < ra) (hrb : 0 < rb) (hrE : 0 < rE)
    (hda : 0 < da) (hdb : 0 < db) (hdE : 0 < dE) (eSsym : Ssym = 1 - (ra + rb) / rE)
    (eusym : usym = (ra + rb) / rE) :
    1 - (ra + da + rb + db) / (rE + dE) - Ssym = (usym * dE - da - db) / (rE + dE) := by
  subst eusym eSsym
  field_simp
  ring

/-- The squared partial derivatives of the synergy with respect to ra, rb and rE, multiplied by va, vb and vE respectively, sum to (va + vb + (1 − Ssym)²·vE)/rE². -/
theorem synergy_first_order_variance (ra rb rE va vb vE Ssym : ℝ) (hra : 0 < ra) (hrb : 0 < rb) (hrE : 0 < rE) (hva : 0 < va)
    (hvb : 0 < vb) (hvE : 0 < vE) (eSsym : Ssym = 1 - (ra + rb) / rE) :
    (deriv (fun ra ↦ 1 - (ra + rb) / rE) ra) ^ 2 * va + (deriv (fun rb ↦ 1 - (ra + rb) / rE) rb) ^ 2 * vb + (deriv (fun rE ↦ 1 - (ra + rb) / rE) rE) ^ 2 * vE = (va + vb + (1 - Ssym) ^ 2 * vE) / rE ^ 2 := by
  subst eSsym
  have hder1 : HasDerivAt (fun ra ↦ 1 - (ra + rb) / rE) _ ra :=
    (((hasDerivAt_id' _).add_const rb).div_const rE).const_sub 1
  have hder2 : HasDerivAt (fun rb ↦ 1 - (ra + rb) / rE) _ rb :=
    (((hasDerivAt_id' _).const_add ra).div_const rE).const_sub 1
  have hder3 : HasDerivAt (fun rE ↦ 1 - (ra + rb) / rE) _ rE :=
    ((hasDerivAt_const _ (ra + rb)).fun_div (hasDerivAt_id' _) (by positivity)).const_sub 1
  rw [hder1.deriv, hder2.deriv, hder3.deriv]
  ring

/-- Multiplying all three rates by the same factor 1 + gam leaves the synergy unchanged. -/
theorem common_calibration_factor_cancels_from_synergy (ra rb rE gam Ssym : ℝ) (hra : 0 < ra) (hrb : 0 < rb) (hrE : 0 < rE) (hgam : 0 < gam)
    (eSsym : Ssym = 1 - (ra + rb) / rE) :
    1 - ((1 + gam) * ra + (1 + gam) * rb) / ((1 + gam) * rE) = Ssym := by
  subst eSsym
  field_simp

/-- If each of the three step heights is nn times its rate plus the same offset zz, the apparent synergy formed from these heights minus the true synergy equals −(1 + Ssym)·zz/(nn·rE + zz). -/
theorem synergy_bias_from_common_offset (ra rb rE zz nn Ssym : ℝ) (hra : 0 < ra) (hrb : 0 < rb) (hrE : 0 < rE) (hzz : 0 < zz)
    (hnn : 0 < nn) (eSsym : Ssym = 1 - (ra + rb) / rE) :
    1 - (nn * ra + zz + nn * rb + zz) / (nn * rE + zz) - Ssym = (-(1 + Ssym)) * zz / (nn * rE + zz) := by
  subst eSsym
  field_simp
  ring

/-- If each rate r among ra, rb, rE is assigned the variance va + et²·r², the first-order variance of the synergy equals (2 + usym²)·va/rE² + et²·(ra² + rb² + (ra + rb)²)/rE². -/
theorem synergy_first_order_variance_with_scale_errors (ra rb rE va et usym : ℝ) (hra : 0 < ra) (hrb : 0 < rb) (hrE : 0 < rE) (hva : 0 < va)
    (het : 0 < et) (eusym : usym = (ra + rb) / rE) :
    (deriv (fun ra ↦ 1 - (ra + rb) / rE) ra) ^ 2 * (va + et ^ 2 * ra ^ 2) + (deriv (fun rb ↦ 1 - (ra + rb) / rE) rb) ^ 2 * (va + et ^ 2 * rb ^ 2) + (deriv (fun rE ↦ 1 - (ra + rb) / rE) rE) ^ 2 * (va + et ^ 2 * rE ^ 2) = (2 + usym ^ 2) * va / rE ^ 2 + et ^ 2 * (ra ^ 2 + rb ^ 2 + (ra + rb) ^ 2) / rE ^ 2 := by
  subst eusym
  have hder1 : HasDerivAt (fun ra ↦ 1 - (ra + rb) / rE) _ ra :=
    (((hasDerivAt_id' _).add_const rb).div_const rE).const_sub 1
  have hder2 : HasDerivAt (fun rb ↦ 1 - (ra + rb) / rE) _ rb :=
    (((hasDerivAt_id' _).const_add ra).div_const rE).const_sub 1
  have hder3 : HasDerivAt (fun rE ↦ 1 - (ra + rb) / rE) _ rE :=
    ((hasDerivAt_const _ (ra + rb)).fun_div (hasDerivAt_id' _) (by positivity)).const_sub 1
  rw [hder1.deriv, hder2.deriv, hder3.deriv]
  field_simp
  ring

/-- For the plasma-only and ion-only rates, the sum of their squares minus half the square of their sum equals half the square of their difference. -/
theorem control_rates_sum_sq_sub_half_sq_sum_eq_half_sq_diff (ra rb : ℝ) (hra : 0 < ra) (hrb : 0 < rb) :
    ra ^ 2 + rb ^ 2 - (ra + rb) ^ 2 / 2 = (ra - rb) ^ 2 / 2 := by
  ring

end ErrorPropagationInTheSynergyOf
